import Mathlib

/-!
# Separating the centre-of-mass motion in an atom: reduced mass and mass polarisation

A nonrelativistic atom has a point nucleus of mass Mq and electrons of mass mq, both masses positive; muq = mq·Mq/(mq + Mq) is the reduced mass. The coordinates are changed to the centre of mass and the positions of the electrons relative to the nucleus.

For three electrons the total mass is Mq + 3·mq. Along one Cartesian axis, k0 is the total momentum and k1, k2, k3 are the momenta conjugate to the relative positions. These momenta commute and are represented by real numbers. The chain rule, taken as given, makes the momentum of the nucleus Mq·k0/(Mq + 3·mq) − k1 − k2 − k3 and that of the first electron mq·k0/(Mq + 3·mq) + k1, and likewise for the other two.

In the internal Hamiltonian, muq/mq is the factor that rescales the energy unit, and muq/Mq is the coefficient of the mass-polarisation term in the rescaled units.
-/

open Real

namespace SeparatingTheCentreOfMassMotion

/-- Along one axis, the kinetic energy of the nucleus and three electrons equals the centre-of-mass kinetic energy, plus the kinetic energies of three particles of reduced mass with momenta k1, k2, k3, plus the mass-polarisation term (k1·k2 + k1·k3 + k2·k3)/Mq. -/
theorem three_electron_kinetic_energy_splits_with_mass_polarisation (Mq mq k0 k1 k2 k3 muq : ℝ) (hMq : 0 < Mq) (hmq : 0 < mq)
    (emuq : muq = mq * Mq / (mq + Mq)) :
    (Mq * k0 / (Mq + 3 * mq) - k1 - k2 - k3) ^ 2 / (2 * Mq) + ((mq * k0 / (Mq + 3 * mq) + k1) ^ 2 + (mq * k0 / (Mq + 3 * mq) + k2) ^ 2 + (mq * k0 / (Mq + 3 * mq) + k3) ^ 2) / (2 * mq) = k0 ^ 2 / (2 * (Mq + 3 * mq)) + (k1 ^ 2 + k2 ^ 2 + k3 ^ 2) / (2 * muq) + (k1 * k2 + k1 * k3 + k2 * k3) / Mq := by
  subst emuq
  field_simp
  ring

/-- The ratio of the reduced mass to the nuclear mass equals mq/(Mq + mq). -/
theorem reduced_mass_over_nuclear_mass (Mq mq muq : ℝ) (hMq : 0 < Mq) (hmq : 0 < mq) (emuq : muq = mq * Mq / (mq + Mq)) :
    muq / Mq = mq / (Mq + mq) := by
  subst emuq
  field_simp
  ring

/-- The ratio of the reduced mass to the electron mass equals 1 − mq/(Mq + mq). -/
theorem reduced_mass_over_electron_mass (Mq mq muq : ℝ) (hMq : 0 < Mq) (hmq : 0 < mq) (emuq : muq = mq * Mq / (mq + Mq)) :
    muq / mq = 1 - mq / (Mq + mq) := by
  subst emuq
  field_simp
  ring

end SeparatingTheCentreOfMassMotion
